import Mathlib

/-!
# Temperature profile and optical path of a plate heated by a uniform beam

A plane-parallel plate of thickness L, radius R and constant thermal conductivity k absorbs the power Q from a uniform coaxial beam of radius w < R. The state is steady, the faces lose no heat, the rim is held at a fixed temperature, and the heat source is uniform over the heated volume. The temperature rise above the rim at radius r is then Q/(4πkL)·(1 − r²/w² + 2 ln(R/w)) within the beam and Q/(2πkL)·ln(R/r) outside it.

For the optical path, a ray parallel to the axis runs between two fixed planes a distance H apart, one on either side of the plate. The plate has refractive index n before heating, and the surrounding medium has index 1. Heating raises the index to n + ep·dn1 and the thickness to L + ep·dL1, where ep is a dimensionless scale parameter.
-/

open Real

namespace TemperatureProfileAndOpticalPathOf

/-- At the beam edge r = w, the expressions for the temperature rise within and outside the beam have the same value. -/
theorem temperature_rise_continuous_at_beam_edge (w L R Q k : ℝ) (hw : 0 < w) (hL : 0 < L) (hR : 0 < R) (hQ : 0 < Q) (hk : 0 < k) :
    Q / (4 * π * k * L) * (1 - w ^ 2 / w ^ 2 + 2 * log (R / w)) = Q / (2 * π * k * L) * log (R / w) := by
  field_simp
  ring

/-- The temperature rise within the beam is larger at the centre than at the beam edge by Q/(4πkL). -/
theorem temperature_difference_center_to_beam_edge (w L R Q k : ℝ) (hw : 0 < w) (hL : 0 < L) (hR : 0 < R) (hQ : 0 < Q) (hk : 0 < k) :
    Q / (4 * π * k * L) * (1 - 0 ^ 2 / w ^ 2 + 2 * log (R / w)) - Q / (4 * π * k * L) * (1 - w ^ 2 / w ^ 2 + 2 * log (R / w)) = Q / (4 * π * k * L) := by
  field_simp
  ring

/-- The derivative of the optical path between the two planes with respect to ep, taken at ep = 0, is L·dn1 + (n − 1)·dL1. -/
theorem first_order_change_of_optical_path (L n H dn1 dL1 : ℝ) (hL : 0 < L) (hn : 0 < n) (hH : 0 < H) (hdn1 : 0 < dn1)
    (hdL1 : 0 < dL1) :
    deriv (fun ep ↦ (n + ep * dn1) * (L + ep * dL1) + H - L - ep * dL1) 0 = L * dn1 + (n - 1) * dL1 := by
  have hder : HasDerivAt (fun ep ↦ (n + ep * dn1) * (L + ep * dL1) + H - L - ep * dL1) _ 0 :=
    ((((((hasDerivAt_id' _).mul_const dn1).const_add n).fun_mul (((hasDerivAt_id' _).mul_const dL1).const_add L)).add_const H).sub_const L).fun_sub ((hasDerivAt_id' _).mul_const dL1)
  rw [hder.deriv]
  ring

end TemperatureProfileAndOpticalPathOf
